import Mathlib

/-!
# Field shifts from trapped holes at the SiON/HfSiO boundary of a gate stack

A gate stack has SiON on the channel side and HfSiO on the gate side: uniform linear dielectrics with thicknesses t1, t2 and absolute permittivities e1, e2, respectively. The problem is one-dimensional. Holes trapped at their boundary form the only charge in the stack, Qs > 0 per area. The stack voltage is held, and positive fields point from channel to gate.

With Ds = e2·t1 + e1·t2, Gauss's law and the fixed voltage give the field shifts caused by the holes: −Qs·t2/Ds in SiON and +Qs·t1/Ds in HfSiO. These expressions are taken as given; the logarithms act on their magnitudes. The capacitances per area are e1/t1 and e2/t2. Without trapped charge, SiON carries the voltage share e2·t1/Ds and HfSiO the share e1·t2/Ds. The factor s > 0 scales both thicknesses. The logarithmic sensitivity of a shift ΔE to an input p means p·∂ln|ΔE|/∂p.
-/

open Real

namespace FieldShiftsFromTrappedHolesAt

/-- The trapped charge per area divided by the sum of the two capacitances per area, which is the rise of the boundary potential, equals Qs·t1·t2/Ds. -/
theorem boundary_potential_shift_from_parallel_capacitances (e1 e2 t1 t2 Qs Ds : ℝ) (he1 : 0 < e1) (he2 : 0 < e2) (ht1 : 0 < t1) (ht2 : 0 < t2)
    (hQs : 0 < Qs) (eDs : Ds = e2 * t1 + e1 * t2) :
    Qs / (e1 / t1 + e2 / t2) = Qs * t1 * t2 / Ds := by
  subst eDs
  field_simp
  ring

/-- Multiplying both thicknesses by the same factor s leaves the magnitude Qs·t2/Ds of the SiON field shift unchanged. -/
theorem sion_shift_invariant_under_common_thickness_scaling (e1 e2 t1 t2 Qs s Ds : ℝ) (he1 : 0 < e1) (he2 : 0 < e2) (ht1 : 0 < t1) (ht2 : 0 < t2)
    (hQs : 0 < Qs) (hs : 0 < s) (eDs : Ds = e2 * t1 + e1 * t2) :
    Qs * s * t2 / (e2 * s * t1 + e1 * s * t2) = Qs * t2 / Ds := by
  subst eDs
  field_simp

/-- The logarithmic sensitivity of the SiON field shift to the SiON thickness t1 is −e2·t1/Ds, minus the SiON voltage share. -/
theorem sion_shift_sensitivity_to_sion_thickness (e1 e2 t1 t2 Qs Ds : ℝ) (he1 : 0 < e1) (he2 : 0 < e2) (ht1 : 0 < t1) (ht2 : 0 < t2)
    (hQs : 0 < Qs) (eDs : Ds = e2 * t1 + e1 * t2) :
    t1 * deriv (fun t1 ↦ log (Qs * t2 / (e2 * t1 + e1 * t2))) t1 = (-e2) * t1 / Ds := by
  subst eDs
  have hder : HasDerivAt (fun t1 ↦ log (Qs * t2 / (e2 * t1 + e1 * t2))) _ t1 :=
    ((hasDerivAt_const _ (Qs * t2)).fun_div (((hasDerivAt_id' _).const_mul e2).add_const (e1 * t2)) (by positivity)).log (by positivity)
  rw [hder.deriv]
  field_simp
  ring

/-- The logarithmic sensitivity of the HfSiO field shift to the SiON thickness t1 is e1·t2/Ds, the HfSiO voltage share. -/
theorem hfsio_shift_sensitivity_to_sion_thickness (e1 e2 t1 t2 Qs Ds : ℝ) (he1 : 0 < e1) (he2 : 0 < e2) (ht1 : 0 < t1) (ht2 : 0 < t2)
    (hQs : 0 < Qs) (eDs : Ds = e2 * t1 + e1 * t2) :
    t1 * deriv (fun t1 ↦ log (Qs * t1 / (e2 * t1 + e1 * t2))) t1 = e1 * t2 / Ds := by
  subst eDs
  have hder : HasDerivAt (fun t1 ↦ log (Qs * t1 / (e2 * t1 + e1 * t2))) _ t1 :=
    (((hasDerivAt_id' _).const_mul Qs).fun_div (((hasDerivAt_id' _).const_mul e2).add_const (e1 * t2)) (by positivity)).log (by positivity)
  rw [hder.deriv]
  field_simp
  ring

/-- The logarithmic sensitivity of the SiON field shift to the HfSiO thickness t2 is e2·t1/Ds, the SiON voltage share. -/
theorem sion_shift_sensitivity_to_hfsio_thickness (e1 e2 t1 t2 Qs Ds : ℝ) (he1 : 0 < e1) (he2 : 0 < e2) (ht1 : 0 < t1) (ht2 : 0 < t2)
    (hQs : 0 < Qs) (eDs : Ds = e2 * t1 + e1 * t2) :
    t2 * deriv (fun t2 ↦ log (Qs * t2 / (e2 * t1 + e1 * t2))) t2 = e2 * t1 / Ds := by
  subst eDs
  have hder : HasDerivAt (fun t2 ↦ log (Qs * t2 / (e2 * t1 + e1 * t2))) _ t2 :=
    (((hasDerivAt_id' _).const_mul Qs).fun_div (((hasDerivAt_id' _).const_mul e1).const_add (e2 * t1)) (by positivity)).log (by positivity)
  rw [hder.deriv]
  field_simp
  ring

/-- The logarithmic sensitivity of the HfSiO field shift to the HfSiO thickness t2 is −e1·t2/Ds, minus the HfSiO voltage share. -/
theorem hfsio_shift_sensitivity_to_hfsio_thickness (e1 e2 t1 t2 Qs Ds : ℝ) (he1 : 0 < e1) (he2 : 0 < e2) (ht1 : 0 < t1) (ht2 : 0 < t2)
    (hQs : 0 < Qs) (eDs : Ds = e2 * t1 + e1 * t2) :
    t2 * deriv (fun t2 ↦ log (Qs * t1 / (e2 * t1 + e1 * t2))) t2 = (-e1) * t2 / Ds := by
  subst eDs
  have hder : HasDerivAt (fun t2 ↦ log (Qs * t1 / (e2 * t1 + e1 * t2))) _ t2 :=
    ((hasDerivAt_const _ (Qs * t1)).fun_div (((hasDerivAt_id' _).const_mul e1).const_add (e2 * t1)) (by positivity)).log (by positivity)
  rw [hder.deriv]
  field_simp
  ring

/-- The logarithmic sensitivity of the SiON field shift to the SiON permittivity e1 is −e1·t2/Ds, minus the HfSiO voltage share. -/
theorem sion_shift_sensitivity_to_sion_permittivity (e1 e2 t1 t2 Qs Ds : ℝ) (he1 : 0 < e1) (he2 : 0 < e2) (ht1 : 0 < t1) (ht2 : 0 < t2)
    (hQs : 0 < Qs) (eDs : Ds = e2 * t1 + e1 * t2) :
    e1 * deriv (fun e1 ↦ log (Qs * t2 / (e2 * t1 + e1 * t2))) e1 = (-e1) * t2 / Ds := by
  subst eDs
  have hder : HasDerivAt (fun e1 ↦ log (Qs * t2 / (e2 * t1 + e1 * t2))) _ e1 :=
    ((hasDerivAt_const _ (Qs * t2)).fun_div (((hasDerivAt_id' _).mul_const t2).const_add (e2 * t1)) (by positivity)).log (by positivity)
  rw [hder.deriv]
  field_simp
  ring

/-- The logarithmic sensitivity of the SiON field shift to the HfSiO permittivity e2 is −e2·t1/Ds, minus the SiON voltage share. -/
theorem sion_shift_sensitivity_to_hfsio_permittivity (e1 e2 t1 t2 Qs Ds : ℝ) (he1 : 0 < e1) (he2 : 0 < e2) (ht1 : 0 < t1) (ht2 : 0 < t2)
    (hQs : 0 < Qs) (eDs : Ds = e2 * t1 + e1 * t2) :
    e2 * deriv (fun e2 ↦ log (Qs * t2 / (e2 * t1 + e1 * t2))) e2 = (-e2) * t1 / Ds := by
  subst eDs
  have hder : HasDerivAt (fun e2 ↦ log (Qs * t2 / (e2 * t1 + e1 * t2))) _ e2 :=
    ((hasDerivAt_const _ (Qs * t2)).fun_div (((hasDerivAt_id' _).mul_const t1).add_const (e1 * t2)) (by positivity)).log (by positivity)
  rw [hder.deriv]
  field_simp
  ring

end FieldShiftsFromTrappedHolesAt
